import Mathlib

/-!
# Fermi level and carrier density of a Weyl semimetal with two sets of tilted nodes

An undoped Weyl semimetal at zero temperature has two sets of type I nodes with linear dispersion, the upper set lying an energy Δ above the lower one. The velocities sa (lower set) and sb (upper set) are each defined as [|det v|(1 − u²)²/N]^(1/3), where N is the number of nodes in the set, v the velocity matrix of the cone and u < 1 the dimensionless tilt.

Neutrality puts the Fermi level, measured from the lower nodes, at μ = Δ·sa/(sa + sb). The electron density, equal to the hole density, is n = [Δ/(ħ(sa + sb))]³/(6π²). These two results are the premises. The theorems differentiate μ/Δ = sa/(sa + sb) and the factor 1/(sa + sb)³ of n, with Δ held fixed.
-/

open Real

namespace FermiLevelAndCarrierDensityOf

/-- The derivative of μ/Δ with respect to ln sa, at fixed sb, is sa·sb/(sa + sb)². -/
theorem fermi_level_response_to_lower_set_velocity (sa sb : ℝ) (hsa : 0 < sa) (hsb : 0 < sb) :
    deriv (fun sa ↦ sa / (sa + sb)) sa * sa = sa * sb / (sa + sb) ^ 2 := by
  have hder : HasDerivAt (fun sa ↦ sa / (sa + sb)) _ sa :=
    (hasDerivAt_id' _).fun_div ((hasDerivAt_id' _).add_const sb) (by positivity)
  rw [hder.deriv]
  ring

/-- The derivative of μ/Δ with respect to ln sb, at fixed sa, is −sa·sb/(sa + sb)². -/
theorem fermi_level_response_to_upper_set_velocity (sa sb : ℝ) (hsa : 0 < sa) (hsb : 0 < sb) :
    deriv (fun sb ↦ sa / (sa + sb)) sb * sb = (-sa) * sb / (sa + sb) ^ 2 := by
  have hder : HasDerivAt (fun sb ↦ sa / (sa + sb)) _ sb :=
    (hasDerivAt_const _ sa).fun_div ((hasDerivAt_id' _).const_add sa) (by positivity)
  rw [hder.deriv]
  ring

/-- The derivative of ln n with respect to ln sa, at fixed sb, is −3·sa/(sa + sb). -/
theorem log_density_response_to_lower_set_velocity (sa sb : ℝ) (hsa : 0 < sa) (hsb : 0 < sb) :
    deriv (fun sa ↦ 1 / (sa + sb) ^ 3) sa * sa * (sa + sb) ^ 3 = (-3) * sa / (sa + sb) := by
  have hder : HasDerivAt (fun sa ↦ 1 / (sa + sb) ^ 3) _ sa :=
    (hasDerivAt_const _ 1).fun_div (((hasDerivAt_id' _).add_const sb).fun_pow 3) (by positivity)
  rw [hder.deriv]
  field_simp
  ring

end FermiLevelAndCarrierDensityOf
